import Mathlib

/-!
# Screening correction to the Rutherford cross-section for a truncated Coulomb potential

A bare ion scatters classically and elastically from an atom. The potential energy at separation r is modelled as k/r − V₁ for r < k/V₁ and zero beyond, where k/r is the nuclear Coulomb repulsion and V₁ > 0 the lowering by the electrons. E and θ are the centre-of-mass energy and scattering angle, b is the impact parameter, and d = k/E.

The variables are x = V₁/E, y = d/r, v = b/d, b2 = (b/d)² and w = sin²(θ/2). sig is the cross-section per unit solid angle divided by d², and Fs is the ratio of that cross-section to the Rutherford value d²/(16w²).

Taken as given are the deflection law of this potential, tan²(θ/2) = (1 − b2·x²)/(4·b2·(1 + x/2)²), and the rule that sig is −1/4 times the derivative of b2 with respect to w at fixed x.
-/

open Real

namespace ScreeningCorrectionToTheRutherfordCross

/-- Inside the cut-off radius, the expression 1 + x − y − v²y² under the root of the deflection integral equals 1 + x + 1/(4v²) − (vy + 1/(2v))². -/
theorem deflection_radicand_completed_square (x y v : ℝ) (hx : 0 < x) (hy : 0 < y) (hv : 0 < v) :
    1 + x - y - v ^ 2 * y ^ 2 = 1 + x + 1 / (4 * v ^ 2) - (v * y + 1 / (2 * v)) ^ 2 := by
  field_simp
  ring

/-- For w ≠ 1, inserting the squared reduced impact parameter b2 = (1 − w)/(x² + 4(1 + x)w) into the right-hand side of the deflection law gives w/(1 − w), which is tan²(θ/2). -/
theorem impact_parameter_satisfies_deflection_law (x w b2 : ℝ) (hx : 0 < x) (hw : 0 < w) (hne : 4 * b2 * (1 + x / 2) ^ 2 ≠ 0)
    (hne1 : 1 - w ≠ 0) (eb2 : b2 = (1 - w) / (x ^ 2 + 4 * (1 + x) * w)) :
    (1 - b2 * x ^ 2) / (4 * b2 * (1 + x / 2) ^ 2) = w / (1 - w) := by
  subst eb2
  field_simp
  ring

/-- At fixed x, −1/4 times the derivative with respect to w of the squared reduced impact parameter (1 − w)/(x² + 4(1 + x)w) equals the reduced cross-section sig = (2 + x)²/(4(x² + 4(1 + x)w)²). -/
theorem cross_section_from_impact_parameter_derivative (x w sig : ℝ) (hx : 0 < x) (hw : 0 < w)
    (esig : sig = (2 + x) ^ 2 / (4 * (x ^ 2 + 4 * (1 + x) * w) ^ 2)) :
    (-deriv (fun w ↦ (1 - w) / (x ^ 2 + 4 * (1 + x) * w)) w) / 4 = sig := by
  subst esig
  have hder : HasDerivAt (fun w ↦ (1 - w) / (x ^ 2 + 4 * (1 + x) * w)) _ w :=
    ((hasDerivAt_id' _).const_sub 1).fun_div (((hasDerivAt_id' _).const_mul (4 * (1 + x))).const_add (x ^ 2)) (by positivity)
  rw [hder.deriv]
  field_simp
  ring

/-- The reduced screened cross-section sig, divided by the reduced Rutherford cross-section 1/(16w²), equals the screening factor Fs = (1 + x/2)²/(1 + x + x²/(4w))². -/
theorem ratio_of_screened_to_rutherford_cross_section (x w Fs sig : ℝ) (hx : 0 < x) (hw : 0 < w)
    (eFs : Fs = (1 + x / 2) ^ 2 / (1 + x + x ^ 2 / (4 * w)) ^ 2)
    (esig : sig = (2 + x) ^ 2 / (4 * (x ^ 2 + 4 * (1 + x) * w) ^ 2)) :
    16 * w ^ 2 * sig = Fs := by
  subst esig eFs
  field_simp
  ring

/-- At w = 1, that is θ = 180°, the screening factor equals 4/(2 + x)². -/
theorem screening_factor_at_backscattering (x : ℝ) (hx : 0 < x) :
    (1 + x / 2) ^ 2 / (1 + x + x ^ 2 / (4 * 1)) ^ 2 = 4 / (2 + x) ^ 2 := by
  field_simp
  ring

end ScreeningCorrectionToTheRutherfordCross
